import Mathlib

/-!
# Dopant surface population during film growth and an abrupt turn-on by preloading

From time t = 0, a constant flux jj of dopant atoms (per area and time) adsorbs on a film growing at constant speed w. Adsorbed atoms act independently, are buried at the constant rate ki and desorb at the constant rate kd; buried atoms stay in place. The mean number N of adsorbed atoms per area is taken to obey the balance dN/dt = jj − (ki + kd)·N, and the dopant density built in at the growth front is ki·N/w.

Ns is the surface population at time t for an initially dopant-free surface. Np is the surface population at time t when a brief burst preloads s0 atoms per area at t = 0. plat = jj·ki/(w·(ki + kd)) is the plateau dopant density, in atoms per volume. The theorems take ki, kd, jj, w, s0 and t positive.
-/

open Real

namespace DopantSurfacePopulationDuringFilmGrowth

/-- The surface population Ns = jj/(ki + kd)·(1 − exp(−(ki + kd)·t)) satisfies the balance of adsorption, burial and desorption: its time derivative is jj − (ki + kd)·Ns. -/
theorem clean_surface_population_satisfies_balance (ki kd jj t Ns : ℝ) (hki : 0 < ki) (hkd : 0 < kd) (hjj : 0 < jj) (ht : 0 < t)
    (eNs : Ns = jj / (ki + kd) * (1 - exp ((-(ki + kd)) * t))) :
    deriv (fun t ↦ jj / (ki + kd) * (1 - exp ((-(ki + kd)) * t))) t = jj - (ki + kd) * Ns := by
  subst eNs
  have hder : HasDerivAt (fun t ↦ jj / (ki + kd) * (1 - exp ((-(ki + kd)) * t))) _ t :=
    (((hasDerivAt_id' _).const_mul (-(ki + kd))).exp.const_sub 1).const_mul (jj / (ki + kd))
  rw [hder.deriv]
  field_simp
  ring

/-- The preloaded surface population Np = jj/(ki + kd) + (s0 − jj/(ki + kd))·exp(−(ki + kd)·t) satisfies the same balance: its time derivative is jj − (ki + kd)·Np. -/
theorem preloaded_surface_population_satisfies_balance (ki kd jj t s0 Np : ℝ) (hki : 0 < ki) (hkd : 0 < kd) (hjj : 0 < jj) (ht : 0 < t)
    (hs0 : 0 < s0)
    (eNp : Np = jj / (ki + kd) + (s0 - jj / (ki + kd)) * exp ((-(ki + kd)) * t)) :
    deriv (fun t ↦ jj / (ki + kd) + (s0 - jj / (ki + kd)) * exp ((-(ki + kd)) * t)) t = jj - (ki + kd) * Np := by
  subst eNp
  have hder : HasDerivAt (fun t ↦ jj / (ki + kd) + (s0 - jj / (ki + kd)) * exp ((-(ki + kd)) * t)) _ t :=
    (((hasDerivAt_id' _).const_mul (-(ki + kd))).exp.const_mul (s0 - jj / (ki + kd))).const_add (jj / (ki + kd))
  rw [hder.deriv]
  field_simp
  ring

/-- At time zero, the expression for the preloaded surface population equals the preload s0. -/
theorem preloaded_surface_population_starts_at_preload (ki kd jj s0 : ℝ) (hki : 0 < ki) (hkd : 0 < kd) (hjj : 0 < jj) (hs0 : 0 < s0) :
    jj / (ki + kd) + (s0 - jj / (ki + kd)) * exp ((-(ki + kd)) * 0) = s0 := by
  norm_num

/-- With a preload of jj/(ki + kd) atoms per area, the built-in dopant density, ki/w times the surface population, equals the plateau density plat at every time t > 0. -/
theorem matched_preload_gives_plateau_density (ki kd jj w t plat : ℝ) (hki : 0 < ki) (hkd : 0 < kd) (hjj : 0 < jj) (hw : 0 < w)
    (ht : 0 < t) (eplat : plat = jj * ki / (w * (ki + kd))) :
    ki / w * (jj / (ki + kd) + (jj / (ki + kd) - jj / (ki + kd)) * exp ((-(ki + kd)) * t)) = plat := by
  subst eplat
  field_simp
  ring

end DopantSurfacePopulationDuringFilmGrowth
